import Mathlib

/-!
# Composition drift in a batch copolymerization: steps toward the Meyer–Lowry equation

Monomers 1 and 2 copolymerize irreversibly in a closed, uniform batch (terminal model, long chains). Their unreacted amounts are n1, n2; x=n1/(n1+n2) is the feed fraction. With kij the rate constant for chain end i adding monomer j, ka=k12, kb=k21, and the constant reactivity ratios are p=k11/k12, q=k22/k21. Ra, Rb are the concentrations of radicals ending in 1, 2; the crossover balance kb·Rb·n1=ka·Ra·n2 is assumed. The consumption rates are va=−dn1/dt, vb=−dn2/dt. Fs is the Mayo–Lewis fraction of units 1 in the polymer being formed, Ds its denominator; ss=2−p−q, and de=(1−q)/ss is the azeotropic feed if between 0 and 1. Chains consist of alternating runs of like units; N is the amount of run pairs formed. Ga=dn1/dN and Gb=dn2/dN are minus the mean run lengths. Ls=(1−p)·n1−(1−q)·n2, and al, be, ga are the Meyer–Lowry exponents.
-/

open Real

namespace CompositionDriftInABatchCopolymerization

/-- When Rb is eliminated with the crossover balance, monomer 1 is consumed at the rate ka·Ra·(p·n1 + n2). -/
theorem monomer1_consumption_rate_under_crossover_balance (p n1 n2 Ra ka kb Rb va : ℝ) (hp : 0 < p) (hn1 : 0 < n1) (hn2 : 0 < n2) (hRa : 0 < Ra)
    (hka : 0 < ka) (hkb : 0 < kb) (eRb : Rb = Ra * ka * n2 / (kb * n1))
    (eva : va = (p * ka * Ra + kb * Rb) * n1) :
    va = ka * Ra * (p * n1 + n2) := by
  subst eva eRb
  field_simp

/-- When Rb is eliminated with the crossover balance, monomer 2 is consumed at the rate ka·Ra·(n2/n1)·(n1 + q·n2). -/
theorem monomer2_consumption_rate_under_crossover_balance (q n1 n2 Ra ka kb Rb vb : ℝ) (hq : 0 < q) (hn1 : 0 < n1) (hn2 : 0 < n2) (hRa : 0 < Ra)
    (hka : 0 < ka) (hkb : 0 < kb) (eRb : Rb = Ra * ka * n2 / (kb * n1))
    (evb : vb = (ka * Ra + q * kb * Rb) * n2) :
    vb = ka * Ra * (n2 / n1) * (n1 + q * n2) := by
  subst evb eRb
  field_simp

/-- For nonzero ss and Ds, the fraction of units 1 in the polymer being formed minus the feed fraction factors as −ss·x·(1 − x)·(x − de)/Ds. -/
theorem polymer_minus_feed_fraction_factored (p q x Ds Fs ss de : ℝ) (hp : 0 < p) (hq : 0 < q) (hx : 0 < x) (hne : Ds ≠ 0)
    (hne1 : ss ≠ 0) (eDs : Ds = p * x ^ 2 + 2 * x * (1 - x) + q * (1 - x) ^ 2)
    (eFs : Fs = (p * x ^ 2 + x * (1 - x)) / Ds) (ess : ss = 2 - p - q)
    (ede : de = (1 - q) / ss) :
    Fs - x = (-ss) * x * (1 - x) * (x - de) / Ds := by
  subst ede ess eFs eDs
  grind

/-- For nonzero ss, the Mayo–Lewis denominator evaluated at x = de equals (1 − p·q)/ss. -/
theorem mayo_lewis_denominator_at_de (p q ss de : ℝ) (hp : 0 < p) (hq : 0 < q) (hne : ss ≠ 0) (ess : ss = 2 - p - q)
    (ede : de = (1 - q) / ss) :
    p * de ^ 2 + 2 * de * (1 - de) + q * (1 - de) ^ 2 = (1 - p * q) / ss := by
  subst ede ess
  field_simp
  ring

/-- The chain-rule expression for the derivative of (1 − p)·n1 − (1 − q)·n2 with respect to N, formed with Ga and Gb, equals p − q − p·(1 − p)·n1/n2 + q·(1 − q)·n2/n1. -/
theorem monomer_combination_rate_per_run_pair (p q n1 n2 Ga Gb : ℝ) (hp : 0 < p) (hq : 0 < q) (hn1 : 0 < n1) (hn2 : 0 < n2)
    (eGa : Ga = -(1 + p * n1 / n2)) (eGb : Gb = -(1 + q * n2 / n1)) :
    deriv (fun n1 ↦ (1 - p) * n1 - (1 - q) * n2) n1 * Ga + deriv (fun n2 ↦ (1 - p) * n1 - (1 - q) * n2) n2 * Gb = p - q - p * (1 - p) * n1 / n2 + q * (1 - q) * n2 / n1 := by
  subst eGb eGa
  have hder1 : HasDerivAt (fun n1 ↦ (1 - p) * n1 - (1 - q) * n2) _ n1 :=
    ((hasDerivAt_id' _).const_mul (1 - p)).sub_const ((1 - q) * n2)
  have hder2 : HasDerivAt (fun n2 ↦ (1 - p) * n1 - (1 - q) * n2) _ n2 :=
    ((hasDerivAt_id' _).const_mul (1 - q)).const_sub ((1 - p) * n1)
  rw [hder1.deriv, hder2.deriv]
  ring

/-- The chain-rule expression for dLs/dN, formed with Ga and Gb, contains Ls as a factor: it equals −Ls·(q/n1 + p/n2). -/
theorem monomer_combination_rate_proportional_to_itself (p q n1 n2 Ga Gb Ls : ℝ) (hp : 0 < p) (hq : 0 < q) (hn1 : 0 < n1) (hn2 : 0 < n2)
    (eGa : Ga = -(1 + p * n1 / n2)) (eGb : Gb = -(1 + q * n2 / n1))
    (eLs : Ls = (1 - p) * n1 - (1 - q) * n2) :
    deriv (fun n1 ↦ (1 - p) * n1 - (1 - q) * n2) n1 * Ga + deriv (fun n2 ↦ (1 - p) * n1 - (1 - q) * n2) n2 * Gb = (-Ls) * (q / n1 + p / n2) := by
  subst eLs eGb eGa
  have hder1 : HasDerivAt (fun n1 ↦ (1 - p) * n1 - (1 - q) * n2) _ n1 :=
    ((hasDerivAt_id' _).const_mul (1 - p)).sub_const ((1 - q) * n2)
  have hder2 : HasDerivAt (fun n2 ↦ (1 - p) * n1 - (1 - q) * n2) _ n2 :=
    ((hasDerivAt_id' _).const_mul (1 - q)).const_sub ((1 - p) * n1)
  rw [hder1.deriv, hder2.deriv]
  field_simp
  ring

/-- If neither reactivity ratio equals 1, the exponents al = q/(1 − q), be = p/(1 − p) and ga = (1 − p·q)/((1 − p)·(1 − q)) satisfy 1 + al + be = ga. -/
theorem meyer_lowry_exponent_sum_rule (p q al be ga : ℝ) (hp : 0 < p) (hq : 0 < q) (hne : 1 - q ≠ 0) (hne1 : 1 - p ≠ 0)
    (hne2 : (1 - p) * (1 - q) ≠ 0) (eal : al = q / (1 - q)) (ebe : be = p / (1 - p))
    (ega : ga = (1 - p * q) / ((1 - p) * (1 - q))) :
    1 + al + be = ga := by
  subst ega ebe eal
  field_simp
  ring

/-- For nonzero ss, Ls is the product of the total amount of unreacted monomer, ss, and the difference n1/(n1 + n2) − de. -/
theorem monomer_combination_in_terms_of_feed_fraction (p q n1 n2 Ls ss de : ℝ) (hp : 0 < p) (hq : 0 < q) (hn1 : 0 < n1) (hn2 : 0 < n2)
    (hne : ss ≠ 0) (eLs : Ls = (1 - p) * n1 - (1 - q) * n2) (ess : ss = 2 - p - q)
    (ede : de = (1 - q) / ss) :
    Ls = (n1 + n2) * ss * (n1 / (n1 + n2) - de) := by
  subst ede ess eLs
  field_simp
  ring

/-- Under the crossover balance, dn1/dt = −va divided by the rate ka·Ra·n2 at which 1–2 junctions form equals Ga = −(1 + p·n1/n2), minus the mean length of a run of units 1. -/
theorem kinetic_monomer1_depletion_matches_run_length (p n1 n2 Ra ka kb Ga Rb va : ℝ) (hp : 0 < p) (hn1 : 0 < n1) (hn2 : 0 < n2) (hRa : 0 < Ra)
    (hka : 0 < ka) (hkb : 0 < kb) (eGa : Ga = -(1 + p * n1 / n2))
    (eRb : Rb = Ra * ka * n2 / (kb * n1)) (eva : va = (p * ka * Ra + kb * Rb) * n1) :
    (-va) / (ka * Ra * n2) = Ga := by
  subst eva eRb eGa
  field_simp
  ring

/-- Under the crossover balance, dn2/dt = −vb divided by the rate ka·Ra·n2 at which 1–2 junctions form equals Gb = −(1 + q·n2/n1), minus the mean length of a run of units 2. -/
theorem kinetic_monomer2_depletion_matches_run_length (q n1 n2 Ra ka kb Gb Rb vb : ℝ) (hq : 0 < q) (hn1 : 0 < n1) (hn2 : 0 < n2) (hRa : 0 < Ra)
    (hka : 0 < ka) (hkb : 0 < kb) (eGb : Gb = -(1 + q * n2 / n1))
    (eRb : Rb = Ra * ka * n2 / (kb * n1)) (evb : vb = (ka * Ra + q * kb * Rb) * n2) :
    (-vb) / (ka * Ra * n2) = Gb := by
  subst evb eRb eGb
  field_simp

/-- For nonzero Ds, the feed fraction minus the fraction of units 1 in the polymer being formed equals x·(1 − x)·((1 − p)·x − (1 − q)·(1 − x))/Ds. -/
theorem feed_minus_polymer_fraction_factored (p q x Ds Fs : ℝ) (hp : 0 < p) (hq : 0 < q) (hx : 0 < x) (hne : Ds ≠ 0)
    (eDs : Ds = p * x ^ 2 + 2 * x * (1 - x) + q * (1 - x) ^ 2)
    (eFs : Fs = (p * x ^ 2 + x * (1 - x)) / Ds) :
    x - Fs = x * (1 - x) * ((1 - p) * x - (1 - q) * (1 - x)) / Ds := by
  subst eFs eDs
  grind

end CompositionDriftInABatchCopolymerization
